import Mathlib

/-!
# Oxide polishing over patterned areas: thickness range and sensitivities in the effective-density model

An oxide film with steps of height zz is polished under Preston's law (removal rate proportional to pressure), with blanket rate k. A site's effective density p, its raised fraction, is constant. Raised areas carry the whole load until the step clears at time p·zz/k. At time t (or tt), the raised film has lost k·t/p before clearing and zz·(1−p) + k·t afterwards. The thickness range is the loss at the sparsest site (density p) minus that at the densest (density q).

In the two derivative theorems, k instead means t_a/t_b, the ratio of two measurement times, t_a before and t_b after the site clears. There xx is the blanket loss by t_b, and aa = k·xx/p is the site's raised-film loss at t_a, so its loss at t_b is zz + xx − k·zz·xx/aa.
-/

open Real

namespace OxidePolishingOverPatternedAreasThickness

/-- After the step clears, the raised-film loss with weight p and the recessed-area loss (smaller by zz) with weight 1 − p add up to the blanket loss k·tt. -/
theorem area_weighted_loss_after_clearing_eq_blanket_loss (k zz tt p : ℝ) (hk : 0 < k) (hzz : 0 < zz) (htt : 0 < tt) (hp : 0 < p) :
    p * (zz * (1 - p) + k * tt) + (1 - p) * (zz * (1 - p) + k * tt - zz) = k * tt := by
  ring

/-- With the sparsest site cleared and the step at the densest site still standing, the difference of their losses equals zz·(1 − p) − k·t·(1/q − 1). -/
theorem range_when_only_sparsest_site_has_cleared (k zz t p q : ℝ) (hk : 0 < k) (hzz : 0 < zz) (ht : 0 < t) (hp : 0 < p) (hq : 0 < q) :
    zz * (1 - p) + k * t - k * t / q = zz * (1 - p) - k * t * (1 / q - 1) := by
  ring

/-- The range before either site clears, k·t·(1/p − 1/q), takes the value zz·(1 − p/q) at the sparsest site's clearing time t = p·zz/k. -/
theorem early_range_at_sparsest_clearing_time (k zz p q : ℝ) (hk : 0 < k) (hzz : 0 < zz) (hp : 0 < p) (hq : 0 < q) :
    k * (p * zz / k) * (1 / p - 1 / q) = zz * (1 - p / q) := by
  field_simp

/-- The range between the two clearing times, zz·(1 − p) − k·t·(1/q − 1), takes the value zz·(q − p)/q at the sparsest site's clearing time t = p·zz/k. -/
theorem intermediate_range_at_sparsest_clearing_time (k zz p q : ℝ) (hk : 0 < k) (hzz : 0 < zz) (hp : 0 < p) (hq : 0 < q) :
    zz * (1 - p) - k * (p * zz / k) * (1 / q - 1) = zz * (q - p) / q := by
  field_simp
  ring

/-- At the densest site's clearing time t = q·zz/k, the range between the two clearing times takes the value zz·(q − p), the step height times the density difference. -/
theorem intermediate_range_at_densest_clearing_time (k zz p q : ℝ) (hk : 0 < k) (hzz : 0 < zz) (hp : 0 < p) (hq : 0 < q) :
    zz * (1 - p) - k * (q * zz / k) * (1 / q - 1) = zz * (q - p) := by
  field_simp
  ring

/-- The derivative of the loss at t_b with respect to the step height zz is 1 − p, with the time ratio k, the blanket loss xx and the early loss k·xx/p held fixed. -/
theorem deriv_late_loss_wrt_step_height (k zz xx p : ℝ) (hk : 0 < k) (hzz : 0 < zz) (hxx : 0 < xx) (hp : 0 < p) :
    deriv (fun zz ↦ zz + xx - k * zz * xx / (k * xx / p)) zz = 1 - p := by
  have hder : HasDerivAt (fun zz ↦ zz + xx - k * zz * xx / (k * xx / p)) _ zz :=
    ((hasDerivAt_id' _).add_const xx).fun_sub ((((hasDerivAt_id' _).const_mul k).mul_const xx).div_const (k * xx / p))
  rw [hder.deriv]
  field_simp

/-- With zz, xx and the time ratio k held fixed, the derivative of the loss at t_b with respect to the early loss aa is zz times the site's density k·xx/aa, divided by aa. -/
theorem deriv_late_loss_wrt_early_loss (k zz xx aa : ℝ) (hk : 0 < k) (hzz : 0 < zz) (hxx : 0 < xx) (haa : 0 < aa) :
    deriv (fun aa ↦ zz + xx - k * zz * xx / aa) aa = zz * (k * xx / aa) / aa := by
  have hder : HasDerivAt (fun aa ↦ zz + xx - k * zz * xx / aa) _ aa :=
    ((hasDerivAt_const _ (k * zz * xx)).fun_div (hasDerivAt_id' _) (by positivity)).const_sub (zz + xx)
  rw [hder.deriv]
  ring

end OxidePolishingOverPatternedAreasThickness
